import Mathlib

/-!
# Ornstein–Zernike fluid: the indirect correlation function and the Martynov–Sarkisov closure

Consider a classical, homogeneous, isotropic one-component fluid with number density rho, pair potential u, β = 1/(k_B T), radial distribution function g and h = g − 1. The Ornstein–Zernike equation h = c + rho·(c ⊗ h), with ⊗ denoting convolution, defines the direct correlation function c, and γ = h − c is the indirect correlation function. In the first theorem, hh is the Fourier transform of h at a given wave number k, and Sk = 1 + rho·hh is the structure factor there. By the convolution theorem, the transform of c is hh/(1 + rho·hh).

The bridge function B is defined by g = exp(−βu + γ + B). The Martynov–Sarkisov closure is the premise B = −(γ + B)²/2. In the second theorem, x is the value of γ at a given distance, and BMS is the Martynov–Sarkisov bridge function at x, given in closed form.
-/

open Real

namespace OrnsteinZernikeFluidTheIndirectCorrelation

/-- For positive density and positive structure factor, with hh = (Sk − 1)/rho, the transform of the indirect correlation function, hh − hh/(1 + rho·hh), equals (Sk − 1)²/(rho·Sk). -/
theorem indirect_correlation_transform_from_structure_factor (Sk rho hh : ℝ) (hSk : 0 < Sk) (hrho : 0 < rho) (hne : 1 + rho * hh ≠ 0)
    (ehh : hh = (Sk - 1) / rho) :
    hh - hh / (1 + rho * hh) = (Sk - 1) ^ 2 / (rho * Sk) := by
  subst ehh
  grind

/-- For a positive value x of the indirect correlation function, the bridge function BMS = √(1 + 2x) − 1 − x satisfies the Martynov–Sarkisov relation BMS = −(x + BMS)²/2. -/
theorem martynov_sarkisov_closed_form_satisfies_closure (x BMS : ℝ) (hx : 0 < x) (eBMS : BMS = √(1 + 2 * x) - 1 - x) :
    BMS = (-(x + BMS) ^ 2) / 2 := by
  subst eBMS
  grind

end OrnsteinZernikeFluidTheIndirectCorrelation
